import Mathlib

/-!
# Effective diffusivity of hydrogen with saturable acceptor traps

In a one-dimensional model of hydrogen in Mg-doped AlGaN, free hydrogen of density f moves with constant diffusivity D and without field drift. Immobile acceptor traps of uniform density N hold at most one hydrogen each, and b is the density of bound hydrogen. Free and bound hydrogen are in local equilibrium, b = K·f·(N − b), with constant K. Only free hydrogen carries flux, so conservation of all hydrogen and the chain rule give the effective diffusivity D/(1 + db/df). The quantities f, K, N and D are positive. Derivatives are taken with respect to the free density f, with K, N and D fixed.
-/

open Real

namespace EffectiveDiffusivityOfHydrogenWithSaturable

/-- The bound density b = K·N·f/(1 + K·f) satisfies the local equilibrium condition K·f·(N − b) = b. -/
theorem bound_density_satisfies_local_equilibrium (f K N b : ℝ) (hf : 0 < f) (hK : 0 < K) (hN : 0 < N) (eb : b = K * N * f / (1 + K * f)) :
    K * f * (N - b) = b := by
  subst eb
  field_simp
  ring

/-- The derivative of the bound density K·N·f/(1 + K·f) with respect to the free density f is K·N/(1 + K·f)². -/
theorem derivative_of_bound_density (f K N : ℝ) (hf : 0 < f) (hK : 0 < K) (hN : 0 < N) :
    deriv (fun f ↦ K * N * f / (1 + K * f)) f = K * N / (1 + K * f) ^ 2 := by
  have hder : HasDerivAt (fun f ↦ K * N * f / (1 + K * f)) _ f :=
    ((hasDerivAt_id' _).const_mul (K * N)).fun_div (((hasDerivAt_id' _).const_mul K).const_add 1) (by positivity)
  rw [hder.deriv]
  ring

/-- The derivative of the effective diffusivity D/(1 + K·N/(1 + K·f)²) with respect to the free density f is 2·D·K²·N·(1 + K·f)/((1 + K·f)² + K·N)². -/
theorem derivative_of_effective_diffusivity (f K N D : ℝ) (hf : 0 < f) (hK : 0 < K) (hN : 0 < N) (hD : 0 < D) :
    deriv (fun f ↦ D / (1 + K * N / (1 + K * f) ^ 2)) f = 2 * D * K ^ 2 * N * (1 + K * f) / ((1 + K * f) ^ 2 + K * N) ^ 2 := by
  have hder : HasDerivAt (fun f ↦ D / (1 + K * N / (1 + K * f) ^ 2)) _ f :=
    (hasDerivAt_const _ D).fun_div (((hasDerivAt_const _ (K * N)).fun_div ((((hasDerivAt_id' _).const_mul K).const_add 1).fun_pow 2) (by positivity)).const_add 1) (by positivity)
  rw [hder.deriv]
  field_simp
  ring

end EffectiveDiffusivityOfHydrogenWithSaturable
